import Mathlib

/-!
# Photon and magnon losses at an exceptional point

A microwave cavity mode (amplitude a) couples with strength k to a magnon mode (amplitude m) of an yttrium iron garnet sphere. With equal frequencies, linear rotating-wave coupling and no drive, da/dt = −ka·a − i·k·m and dm/dt = −kms·m − i·k·a in the rotating frame. Here t is time, and kms > ka > 0 are the constant amplitude decay rates of magnon and cavity, respectively. Define Gs = (ka + kms)/2 and g = (kms − ka)/2, so Gs = ka + g and kms = ka + 2g.

At the exceptional point k = g, starting from a = 1, m = 0, the solution is a = (1 + g·t)·exp(−Gs·t), m = −i·g·t·exp(−Gs·t). The fractions lost through cavity and magnon are 2·ka·∫|a|²dt and 2·kms·∫|m|²dt over t ≥ 0. The solution and the values of these integrals are taken as given.
-/

open Real

namespace PhotonAndMagnonLossesAtAn

/-- The expressions for the fractions lost at the exceptional point, (ka/Gs)·(1 + g/Gs + g²/(2·Gs²)) through the cavity and kms·g²/(2·Gs³) through the magnon, add up to 1. -/
theorem cavity_and_magnon_loss_fractions_sum_to_one (g ka Gs kms : ℝ) (hg : 0 < g) (hka : 0 < ka) (eGs : Gs = ka + g)
    (ekms : kms = ka + 2 * g) :
    ka / Gs * (1 + g / Gs + g ^ 2 / (2 * Gs ^ 2)) + kms * g ^ 2 / (2 * Gs ^ 3) = 1 := by
  subst ekms eGs
  field_simp
  ring

/-- For t > 0, the magnon occupation at the exceptional point, |m|² = g²·t²·exp(−2·Gs·t), has the time derivative 2·g²·t·(1 − Gs·t)·exp(−2·Gs·t). -/
theorem magnon_occupation_time_derivative (g t ka Gs : ℝ) (hg : 0 < g) (ht : 0 < t) (hka : 0 < ka) (eGs : Gs = ka + g) :
    deriv (fun t ↦ g ^ 2 * t ^ 2 * exp ((-2) * (ka + g) * t)) t = 2 * g ^ 2 * t * (1 - Gs * t) * exp ((-2) * Gs * t) := by
  subst eGs
  have hder : HasDerivAt (fun t ↦ g ^ 2 * t ^ 2 * exp ((-2) * (ka + g) * t)) _ t :=
    (((hasDerivAt_id' _).fun_pow 2).const_mul (g ^ 2)).fun_mul ((hasDerivAt_id' _).const_mul ((-2) * (ka + g))).exp
  rw [hder.deriv]
  ring

end PhotonAndMagnonLossesAtAn
